import Mathlib

/-!
# LO-phonon coupling and energy loss of an electron in a polar oxide

An electron of charge −e moves in the parabolic conduction band (mass m) of a polar oxide. It couples to a single dispersionless LO phonon mode of energy h, without screening by free carriers. The static and high-frequency relative permittivities are es and ei. In the first theorem, the Coulomb coefficients and the squared coupling strength at wave number q are divided by e²/(ε₀Vq²), where V is the crystal volume.

The variable u > 0 gives the electron's kinetic energy E, measured from the band edge, through E = h cosh² u. With scattering rates from Fermi's golden rule and no thermal phonons, the mean energy loss per path length is u/cosh² u in units of e²mh(1/ei − 1/es)/(4πε₀ħ²).
-/

open Real

namespace LoPhononCouplingAndEnergyLoss

/-- For the squared coupling strength h(1/ei − 1/es)/2, subtracting the lattice term, which is twice this square divided by h, from the high-frequency Coulomb coefficient 1/ei gives the static coefficient 1/es. -/
theorem lattice_term_turns_high_frequency_into_static_coulomb_coefficient (es ei h : ℝ) (hes : 0 < es) (hei : 0 < ei) (hh : 0 < h) :
    1 / ei - 2 * (h * (1 / ei - 1 / es) / 2) / h = 1 / es := by
  field_simp
  ring

/-- The derivative of the scaled energy loss per path length u/cosh² u with respect to u is (1 − 2u tanh u)/cosh² u. -/
theorem deriv_scaled_energy_loss (u : ℝ) (hu : 0 < u) :
    deriv (fun u ↦ u / (cosh u) ^ 2) u = (1 - 2 * u * tanh u) / (cosh u) ^ 2 := by
  have hder : HasDerivAt (fun u ↦ u / (cosh u) ^ 2) _ u :=
    (hasDerivAt_id' _).fun_div ((hasDerivAt_id' _).cosh.fun_pow 2) (by positivity)
  rw [hder.deriv]
  simp only [Real.sinh_eq, Real.cosh_eq, Real.tanh_eq_sinh_div_cosh]
  field_simp
  ring

end LoPhononCouplingAndEnergyLoss
